import Mathlib

/-!
# Pseudo-Jahn-Teller coupling: softened and hardened vibrational frequencies

An oscillator with dimensionless coordinate q and momentum p, modelling a soft displacement in SrTiO₃, mixes two electronic states: H = (ε/2)(p² + q²) + Δσz + Lqσx, with Pauli matrices σz, σx. Here es is the bare vibrational quantum ε, Ds is Δ, half the electronic gap, and Ls is the coupling energy L. Let η = L²/(εΔ) < 1.

Taken as given: the lower and upper adiabatic sheets have vibrational quanta E₋ = ε√(1 − η) and E₊ = ε√(1 + η), so η = (E₊² − E₋²)/(E₊² + E₋²); to order L², the level ladders have spacings ε ∓ δ, with δ = 2L²Δ/(4Δ² − ε²).

In the softening theorem, t is η. In the error theorem, a1 is E₋, a2 is E₊, h0 is their η, and um and up are the relative changes of E₋ and E₊ per unit of a parameter t.
-/

open Real

namespace PseudoJahnTellerCouplingSoftenedAnd

/-- For 4Δ² ≠ ε², the spacing shift δ = 2L²Δ/(4Δ² − ε²) equals (ηε/2)(1 + x), where η = L²/(εΔ) and x = ε²/(4Δ² − ε²). -/
theorem spacing_shift_eq_adiabatic_shift_times_correction (Ds Ls es : ℝ) (hDs : 0 < Ds) (hLs : 0 < Ls) (hes : 0 < es)
    (hne : 4 * Ds ^ 2 - es ^ 2 ≠ 0) :
    2 * Ls ^ 2 * Ds / (4 * Ds ^ 2 - es ^ 2) = Ls ^ 2 / (es * Ds) * es / 2 * (1 + es ^ 2 / (4 * Ds ^ 2 - es ^ 2)) := by
  grind

/-- The derivative of the lower sheet's vibrational quantum ε√(1 − η) with respect to η is −ε/2 at η = 0. -/
theorem lower_sheet_softening_slope_at_zero_coupling (es : ℝ) (hes : 0 < es) :
    deriv (fun t ↦ es * √(1 - t)) 0 = (-es) / 2 := by
  have hder : HasDerivAt (fun t ↦ es * √(1 - t)) _ 0 :=
    (((hasDerivAt_id' _).const_sub 1).sqrt (by positivity)).const_mul es
  rw [hder.deriv]
  ring

/-- When E₋ is scaled by 1 + t·um and E₊ by 1 + t·up, the derivative of η = (E₊² − E₋²)/(E₊² + E₋²) with respect to t at t = 0 is (1 − h0²)(up − um), where h0 is the value of η at t = 0. -/
theorem eta_first_order_error_from_vibrational_quanta (um up a1 a2 h0 : ℝ) (ha1 : 0 < a1) (ha2 : 0 < a2)
    (hne : (a2 * (1 + 0 * up)) ^ 2 + (a1 * (1 + 0 * um)) ^ 2 ≠ 0)
    (eh0 : h0 = (a2 ^ 2 - a1 ^ 2) / (a2 ^ 2 + a1 ^ 2)) :
    deriv (fun t ↦ ((a2 * (1 + t * up)) ^ 2 - (a1 * (1 + t * um)) ^ 2) / ((a2 * (1 + t * up)) ^ 2 + (a1 * (1 + t * um)) ^ 2)) 0 = (1 - h0 ^ 2) * (up - um) := by
  subst eh0
  have hder : HasDerivAt (fun t ↦ ((a2 * (1 + t * up)) ^ 2 - (a1 * (1 + t * um)) ^ 2) / ((a2 * (1 + t * up)) ^ 2 + (a1 * (1 + t * um)) ^ 2)) _ 0 :=
    ((((((hasDerivAt_id' _).mul_const up).const_add 1).const_mul a2).fun_pow 2).fun_sub (((((hasDerivAt_id' _).mul_const um).const_add 1).const_mul a1).fun_pow 2)).fun_div ((((((hasDerivAt_id' _).mul_const up).const_add 1).const_mul a2).fun_pow 2).fun_add (((((hasDerivAt_id' _).mul_const um).const_add 1).const_mul a1).fun_pow 2)) (by positivity)
  rw [hder.deriv]
  grind

end PseudoJahnTellerCouplingSoftenedAnd
